import Mathlib

/-!
# Solvent factors in the multipole expansion of the Stokes shift

A solute lies in a spherical cavity of relative permittivity 1 within a linear dielectric continuum. The solvent's electronic polarisation follows a transition, while its orientational polarisation stays frozen. In surroundings of relative permittivity κ, the multipole of order l has the reaction-field coefficient g_l(κ) = (l+1)(κ−1)/((l+1)κ+l). The order-l term of the Stokes shift is proportional to the solvent factor Δg_l = g_l(ε) − g_l(n²); the dipole term, l = 1, is the Lippert–Mataga term.

In the theorems, y is the static relative permittivity ε, w is the squared refractive index n², and l is the multipole order; all three are taken as positive reals. Further, gl is g_l(ε), Dg is the closed form of Δg_l, Rl is the closed form of the ratio R_l = Δg_l/Δg_1, and Rtwo is its quadrupole value R_2. The theorems are algebraic identities for these factors.
-/

open Real

namespace SolventFactorsInTheMultipoleExpansion

/-- The difference g_l(ε) − g_l(n²) between the static and optical reaction-field coefficients equals (l+1)(2l+1)(ε − n²)/[((l+1)ε + l)((l+1)n² + l)]. -/
theorem solvent_factor_closed_form (l y w Dg gl : ℝ) (hl : 0 < l) (hy : 0 < y) (hw : 0 < w)
    (eDg : Dg = (l + 1) * (2 * l + 1) * (y - w) / (((l + 1) * y + l) * ((l + 1) * w + l)))
    (egl : gl = (l + 1) * (y - 1) / ((l + 1) * y + l)) :
    gl - (l + 1) * (w - 1) / ((l + 1) * w + l) = Dg := by
  subst egl eDg
  field_simp
  ring

/-- At l = 1 the solvent factor equals 2Δf, where Δf = (ε − 1)/(2ε + 1) − (n² − 1)/(2n² + 1) is the Lippert–Mataga polarity function. -/
theorem dipole_solvent_factor_eq_twice_lippert_mataga_function (y w : ℝ) (hy : 0 < y) (hw : 0 < w) :
    (1 + 1) * (2 * 1 + 1) * (y - w) / (((1 + 1) * y + 1) * ((1 + 1) * w + 1)) = 2 * ((y - 1) / (2 * y + 1) - (w - 1) / (2 * w + 1)) := by
  field_simp
  ring

/-- The solvent factor of order l is R_l times the dipole factor Δg_1, where R_l = (2l+1)/(6(l+1)) · (2ε + 1)(2n² + 1)/[(ε + l/(l+1))(n² + l/(l+1))]. -/
theorem solvent_factor_eq_ratio_mul_dipole_factor (l y w Dg Rl : ℝ) (hl : 0 < l) (hy : 0 < y) (hw : 0 < w)
    (eDg : Dg = (l + 1) * (2 * l + 1) * (y - w) / (((l + 1) * y + l) * ((l + 1) * w + l)))
    (eRl : Rl = (2 * l + 1) / (6 * (l + 1)) * (2 * y + 1) * (2 * w + 1) / ((y + l / (l + 1)) * (w + l / (l + 1)))) :
    Dg = Rl * ((1 + 1) * (2 * 1 + 1) * (y - w) / (((1 + 1) * y + 1) * ((1 + 1) * w + 1))) := by
  subst eRl eDg
  field_simp
  ring

/-- At l = 2 the expression for R_l reduces to R_2 = 5(2ε + 1)(2n² + 1)/[2(3ε + 2)(3n² + 2)]. -/
theorem quadrupole_to_dipole_solvent_factor_ratio (y w Rtwo : ℝ) (hy : 0 < y) (hw : 0 < w)
    (eRtwo : Rtwo = 5 * (2 * y + 1) * (2 * w + 1) / (2 * (3 * y + 2) * (3 * w + 2))) :
    (2 * 2 + 1) / (6 * (2 + 1)) * (2 * y + 1) * (2 * w + 1) / ((y + 2 / (2 + 1)) * (w + 2 / (2 + 1))) = Rtwo := by
  subst eRtwo
  field_simp
  ring

/-- Subtracting the fraction (2ε + 1)/(ε + l/(l+1)), a factor of R_l, from 2 gives (l − 1)/((l+1)ε + l). -/
theorem two_minus_permittivity_fraction_closed_form (l y : ℝ) (hl : 0 < l) (hy : 0 < y) :
    2 - (2 * y + 1) / (y + l / (l + 1)) = (l - 1) / ((l + 1) * y + l) := by
  field_simp
  ring

end SolventFactorsInTheMultipoleExpansion
